import Mathlib

/-!
# Sensitivity of a Loaded Voltage Divider

An ideal source of voltage v feeds a resistive divider. The conductance g1 joins the source to the midpoint; the conductance g2 and the load conductance gl each join the midpoint to ground. The midpoint voltage is taken as V = g1·v/(g1 + g2 + gl), and the sensitivity to a conductance is the partial derivative of V with respect to it. The factor s multiplies all three conductances.

When one conductance g is varied and the other two are held fixed, r is the ratio of g to the sum of the other two. Then r/(1 + r)² is the magnitude |g·∂V/∂g| divided by P, where P does not depend on g: it is v for g1, g1·v/(g1 + gl) for g2, and g1·v/(g1 + g2) for gl.
-/

open Real

namespace SensitivityOfALoadedVoltageDivider

/-- The derivative of the midpoint voltage with respect to g1 is (g2 + gl)·v/(g1 + g2 + gl)². -/
theorem deriv_midpoint_voltage_wrt_g1 (g1 g2 gl v : ℝ) (hg1 : 0 < g1) (hg2 : 0 < g2) (hgl : 0 < gl) (hv : 0 < v) :
    deriv (fun g1 ↦ g1 * v / (g1 + g2 + gl)) g1 = (g2 + gl) * v / (g1 + g2 + gl) ^ 2 := by
  have hder : HasDerivAt (fun g1 ↦ g1 * v / (g1 + g2 + gl)) _ g1 :=
    ((hasDerivAt_id' _).mul_const v).fun_div (((hasDerivAt_id' _).add_const g2).add_const gl) (by positivity)
  rw [hder.deriv]
  ring

/-- The derivative of the midpoint voltage with respect to the load conductance gl is −g1·v/(g1 + g2 + gl)². -/
theorem deriv_midpoint_voltage_wrt_load_conductance (g1 g2 gl v : ℝ) (hg1 : 0 < g1) (hg2 : 0 < g2) (hgl : 0 < gl) (hv : 0 < v) :
    deriv (fun gl ↦ g1 * v / (g1 + g2 + gl)) gl = (-g1) * v / (g1 + g2 + gl) ^ 2 := by
  have hder : HasDerivAt (fun gl ↦ g1 * v / (g1 + g2 + gl)) _ gl :=
    (hasDerivAt_const _ (g1 * v)).fun_div ((hasDerivAt_id' _).const_add (g1 + g2)) (by positivity)
  rw [hder.deriv]
  ring

/-- Multiplying all three conductances by s divides the sensitivity of the midpoint voltage to g1, (g2 + gl)·v/(g1 + g2 + gl)², by s. -/
theorem g1_sensitivity_under_conductance_scaling (g1 g2 gl v s : ℝ) (hg1 : 0 < g1) (hg2 : 0 < g2) (hgl : 0 < gl) (hv : 0 < v) (hs : 0 < s) :
    (s * g2 + s * gl) * v / (s * g1 + s * g2 + s * gl) ^ 2 = (g2 + gl) * v / (g1 + g2 + gl) ^ 2 / s := by
  field_simp

/-- The derivative with respect to r of r/(1 + r)², the scaled magnitude of the midpoint voltage's response to a relative change in one conductance, is (1 − r)/(1 + r)³. -/
theorem deriv_scaled_response_magnitude_wrt_ratio (r : ℝ) (hr : 0 < r) :
    deriv (fun r ↦ r / (1 + r) ^ 2) r = (1 - r) / (1 + r) ^ 3 := by
  have hder : HasDerivAt (fun r ↦ r / (1 + r) ^ 2) _ r :=
    (hasDerivAt_id' _).fun_div (((hasDerivAt_id' _).const_add 1).fun_pow 2) (by positivity)
  rw [hder.deriv]
  field_simp
  ring

end SensitivityOfALoadedVoltageDivider
